import Mathlib

/-!
# Etch rate of a random alloy: dependence on composition and temperature

A random alloy AₓB₁₋ₓC is etched unit by unit down independent columns. Each unit, of height d, has zs neighbouring cation sites, each independently holding A with probability xs. A unit with n A neighbours is removed at the Arrhenius rate ν·exp(−b·(Us − n·es)). Here ν is the attempt frequency, b = 1/(k_B·T) the inverse thermal energy, Us the barrier without A neighbours, and es the barrier reduction per A neighbour. The parameters d, ν, zs, Us and es depend on neither composition nor temperature. Each A neighbour multiplies the mean waiting time by qs = exp(−b·es).

The long-run etch rate R, which is d divided by the waiting time averaged over units, is taken as given: R = ν·d·exp(−b·Us)·g^(−zs), with g = 1 − xs + xs·qs. Thus ln(R/R(0)) = −zs·ln g, where R(0) is the rate at xs = 0, and ln(R/(ν·d)) = −b·Us − zs·ln g.
-/

open Real

namespace EtchRateOfARandomAlloy

/-- For positive xs, qs and zs with g = 1 − xs + xs·qs ≠ 0, the derivative of the logarithm of the relative etch rate, −zs·ln g, with respect to the A fraction xs at fixed qs is zs·(1 − qs)/g. -/
theorem log_etch_rate_deriv_composition (xs qs zs : ℝ) (hxs : 0 < xs) (hqs : 0 < qs) (hzs : 0 < zs) (hne : 1 - xs + xs * qs ≠ 0) :
    deriv (fun xs ↦ (-zs) * log (1 - xs + xs * qs)) xs = zs * (1 - qs) / (1 - xs + xs * qs) := by
  have hder : HasDerivAt (fun xs ↦ (-zs) * log (1 - xs + xs * qs)) _ xs :=
    ((((hasDerivAt_id' _).const_sub 1).fun_add ((hasDerivAt_id' _).mul_const qs)).log hne).const_mul (-zs)
  rw [hder.deriv]
  ring

/-- For positive xs, b, es, Us and zs with g = 1 − xs + xs·exp(−b·es) ≠ 0, the apparent activation energy, defined as minus the derivative of ln(R/(ν·d)) = −b·Us − zs·ln g with respect to b at fixed composition, equals Us − zs·es·xs·exp(−b·es)/g. -/
theorem apparent_activation_energy_formula (xs b es Us zs : ℝ) (hxs : 0 < xs) (hb : 0 < b) (hes : 0 < es) (hUs : 0 < Us)
    (hzs : 0 < zs) (hne : 1 - xs + xs * exp ((-b) * es) ≠ 0) :
    -deriv (fun b ↦ (-b) * Us - zs * log (1 - xs + xs * exp ((-b) * es))) b = Us - zs * es * xs * exp ((-b) * es) / (1 - xs + xs * exp ((-b) * es)) := by
  have hder : HasDerivAt (fun b ↦ (-b) * Us - zs * log (1 - xs + xs * exp ((-b) * es))) _ b :=
    ((hasDerivAt_id' _).fun_neg.mul_const Us).fun_sub ((((((hasDerivAt_id' _).fun_neg.mul_const es).exp.const_mul xs).const_add (1 - xs)).log hne).const_mul zs)
  rw [hder.deriv]
  ring

end EtchRateOfARandomAlloy
